import Mathlib

/-!
# Gelation of novolacs from cresols and phenol

In a novolac resin, formaldehyde links phenolic units by methylene bridges. A site is an ortho or para ring position that carries hydrogen before the reaction; it takes at most one bridge. All formaldehyde ends up in bridges, all unreacted sites are equally reactive, and bridged units form no rings, in the limit of infinitely many units.

In a mixture of m-cresol (three sites) and p-cresol (two sites), x is the fraction of units that are m-cresol, fnx the mean number of sites per unit, and fwx the mean squared number of sites divided by fnx. The gel point rcx is the number of formaldehyde molecules per phenolic unit above which unlimited molecules can occur.

For phenol alone, with three sites per unit, p is the probability that a site is bridged.
-/

open Real

namespace GelationOfNovolacsFromCresolsAnd

/-- For a mixture of m-cresol and p-cresol with m-cresol fraction x, the gel-point expression fnx / (2 (fwx − 1)) equals (2 + x)² / (4 (1 + 2x)). -/
theorem gel_point_of_m_cresol_p_cresol_mixture (x fnx fwx rcx : ℝ) (hx : 0 < x) (hne : 3 * x + 2 * (1 - x) ≠ 0)
    (hne1 : 2 * (fwx - 1) ≠ 0) (efnx : fnx = 2 + x)
    (efwx : fwx = (9 * x + 4 * (1 - x)) / (3 * x + 2 * (1 - x)))
    (ercx : rcx = (2 + x) ^ 2 / (4 * (1 + 2 * x))) :
    fnx / (2 * (fwx - 1)) = rcx := by
  subst ercx efwx efnx
  grind

/-- For phenol alone, let u be the probability that a branch entered through a bridge is finite. The value u = ((1 − p)/p)² solves its equation u = (1 − p + p u)². -/
theorem square_of_unreacted_to_bridged_ratio_solves_finite_branch_equation (p : ℝ) (hp : 0 < p) :
    (1 - p + p * ((1 - p) / p) ^ 2) ^ 2 = ((1 - p) / p) ^ 2 := by
  field_simp
  ring

end GelationOfNovolacsFromCresolsAnd
